import Mathlib

/-!
# Depth limit of a nickel via from two plateau current readings

Protons diffuse steadily down a straight-walled via in a nickel sulfate bath and are reduced at its bottom. Walls are inactive, flow and migration are neglected, and bisulfate stays at k times the proton concentration. J is the proton-reduction current density (magnitude), f Faraday's constant, u and v the proton and bisulfate diffusivities, g the bulk proton concentration, z the height above the bottom, y the via depth, and w the external length representing transport outside. The proton profile is C(z) = g − J(y+w−z)/(f(u+kv)).

Two vias with equal w and depths p and q have plateau current densities a and b (a ≠ b), reached when C(0) = 0. These readings give the acid supply B = f(u+kv)g as (q−p)ab/(a−b), and w as (bq−ap)/(a−b). At a set current density J, the depth limit is B/J − w. Derivatives with respect to a and b are first-order error coefficients.
-/

open Real

namespace DepthLimitOfANickelVia

/-- For the linear proton profile C(z) and the bisulfate profile kC(z), the two diffusive fluxes toward the bottom add up to J/f. -/
theorem proton_and_bisulfate_fluxes_carry_current (z J f u v k g w y : ℝ) (hz : 0 < z) (hJ : 0 < J) (hf : 0 < f) (hu : 0 < u) (hv : 0 < v)
    (hk : 0 < k) (hg : 0 < g) (hw : 0 < w) (hy : 0 < y) :
    u * deriv (fun z ↦ g - J * (y + w - z) / (f * (u + k * v))) z + v * deriv (fun z ↦ k * (g - J * (y + w - z) / (f * (u + k * v)))) z = J / f := by
  have hder1 : HasDerivAt (fun z ↦ g - J * (y + w - z) / (f * (u + k * v))) _ z :=
    ((((hasDerivAt_id' _).const_sub (y + w)).const_mul J).div_const (f * (u + k * v))).const_sub g
  have hder2 : HasDerivAt (fun z ↦ k * (g - J * (y + w - z) / (f * (u + k * v)))) _ z :=
    (((((hasDerivAt_id' _).const_sub (y + w)).const_mul J).div_const (f * (u + k * v))).const_sub g).const_mul k
  rw [hder1.deriv, hder2.deriv]
  field_simp

/-- At the via bottom, the linear profile equals the bulk concentration g lowered by the fraction J(y+w)/B of itself, where B = f(u+kv)g. -/
theorem bottom_concentration_as_depleted_bulk (J f u v k g w y : ℝ) (hJ : 0 < J) (hf : 0 < f) (hu : 0 < u) (hv : 0 < v) (hk : 0 < k)
    (hg : 0 < g) (hw : 0 < w) (hy : 0 < y) :
    g - J * (y + w - 0) / (f * (u + k * v)) = g - J * (y + w) / (f * (u + k * v) * g) * g := by
  field_simp
  ring

/-- The acid supply inferred from the two readings has derivative −(q−p)b²/(a−b)² with respect to the first plateau current density a. -/
theorem acid_supply_deriv_first_reading (a b p q : ℝ) (ha : 0 < a) (hb : 0 < b) (hp : 0 < p) (hq : 0 < q) (hne : a - b ≠ 0)
    (hne1 : (a - b) ^ 2 ≠ 0) :
    deriv (fun a ↦ (q - p) * a * b / (a - b)) a = (-(q - p)) * b ^ 2 / (a - b) ^ 2 := by
  have hder : HasDerivAt (fun a ↦ (q - p) * a * b / (a - b)) _ a :=
    (((hasDerivAt_id' _).const_mul (q - p)).mul_const b).fun_div ((hasDerivAt_id' _).sub_const b) hne
  rw [hder.deriv]
  ring

/-- The inferred acid supply has derivative (q−p)a²/(a−b)² with respect to the second plateau current density b. -/
theorem acid_supply_deriv_second_reading (a b p q : ℝ) (ha : 0 < a) (hb : 0 < b) (hp : 0 < p) (hq : 0 < q) (hne : a - b ≠ 0)
    (hne1 : (a - b) ^ 2 ≠ 0) :
    deriv (fun b ↦ (q - p) * a * b / (a - b)) b = (q - p) * a ^ 2 / (a - b) ^ 2 := by
  have hder : HasDerivAt (fun b ↦ (q - p) * a * b / (a - b)) _ b :=
    ((hasDerivAt_id' _).const_mul ((q - p) * a)).fun_div ((hasDerivAt_id' _).const_sub a) hne
  rw [hder.deriv]
  ring

/-- The external length inferred from the two readings has derivative −(q−p)b/(a−b)² with respect to the first plateau current density a. -/
theorem external_length_deriv_first_reading (a b p q : ℝ) (ha : 0 < a) (hb : 0 < b) (hp : 0 < p) (hq : 0 < q) (hne : a - b ≠ 0)
    (hne1 : (a - b) ^ 2 ≠ 0) :
    deriv (fun a ↦ (b * q - a * p) / (a - b)) a = (-(q - p)) * b / (a - b) ^ 2 := by
  have hder : HasDerivAt (fun a ↦ (b * q - a * p) / (a - b)) _ a :=
    (((hasDerivAt_id' _).mul_const p).const_sub (b * q)).fun_div ((hasDerivAt_id' _).sub_const b) hne
  rw [hder.deriv]
  ring

/-- The inferred external length has derivative (q−p)a/(a−b)² with respect to the second plateau current density b. -/
theorem external_length_deriv_second_reading (a b p q : ℝ) (ha : 0 < a) (hb : 0 < b) (hp : 0 < p) (hq : 0 < q) (hne : a - b ≠ 0)
    (hne1 : (a - b) ^ 2 ≠ 0) :
    deriv (fun b ↦ (b * q - a * p) / (a - b)) b = (q - p) * a / (a - b) ^ 2 := by
  have hder : HasDerivAt (fun b ↦ (b * q - a * p) / (a - b)) _ b :=
    (((hasDerivAt_id' _).mul_const q).sub_const (a * p)).fun_div ((hasDerivAt_id' _).const_sub a) hne
  rw [hder.deriv]
  ring

/-- At a set current density J, the inferred depth limit has derivative (q−p)b(J−b)/(J(a−b)²) with respect to the first plateau current density a. -/
theorem depth_limit_deriv_first_reading (a b p q J : ℝ) (ha : 0 < a) (hb : 0 < b) (hp : 0 < p) (hq : 0 < q) (hJ : 0 < J)
    (hne : a - b ≠ 0) (hne1 : J * (a - b) ^ 2 ≠ 0) :
    deriv (fun a ↦ (q - p) * a * b / (a - b) / J - (b * q - a * p) / (a - b)) a = (q - p) * b * (J - b) / (J * (a - b) ^ 2) := by
  have hder : HasDerivAt (fun a ↦ (q - p) * a * b / (a - b) / J - (b * q - a * p) / (a - b)) _ a :=
    (((((hasDerivAt_id' _).const_mul (q - p)).mul_const b).fun_div ((hasDerivAt_id' _).sub_const b) hne).div_const J).fun_sub ((((hasDerivAt_id' _).mul_const p).const_sub (b * q)).fun_div ((hasDerivAt_id' _).sub_const b) hne)
  rw [hder.deriv]
  field_simp
  ring

/-- At a set current density J, the inferred depth limit has derivative (q−p)a(a−J)/(J(a−b)²) with respect to the second plateau current density b. -/
theorem depth_limit_deriv_second_reading (a b p q J : ℝ) (ha : 0 < a) (hb : 0 < b) (hp : 0 < p) (hq : 0 < q) (hJ : 0 < J)
    (hne : a - b ≠ 0) (hne1 : J * (a - b) ^ 2 ≠ 0) :
    deriv (fun b ↦ (q - p) * a * b / (a - b) / J - (b * q - a * p) / (a - b)) b = (q - p) * a * (a - J) / (J * (a - b) ^ 2) := by
  have hder : HasDerivAt (fun b ↦ (q - p) * a * b / (a - b) / J - (b * q - a * p) / (a - b)) _ b :=
    ((((hasDerivAt_id' _).const_mul ((q - p) * a)).fun_div ((hasDerivAt_id' _).const_sub a) hne).div_const J).fun_sub ((((hasDerivAt_id' _).mul_const q).sub_const (a * p)).fun_div ((hasDerivAt_id' _).const_sub a) hne)
  rw [hder.deriv]
  field_simp
  ring

end DepthLimitOfANickelVia
